import Mathlib

/-!
# Two algebraic steps in locating the sputtering-yield maximum

An ion of mass m1 and speed v strikes a target atom of mass m2 at rest. The motion is non-relativistic, so the laboratory energy is E = ½·m1·v². The sputtering yield is taken to be proportional to a fitted nuclear stopping function of the reduced energy ε, which is proportional to the kinetic energy of relative motion. The fit contains the factor n = ln(x² + β), where x = √ε and β > 1 is a fit coefficient.

The variable u stands for x²/β. In showing that the yield has a single maximum, the second derivative of n with respect to x is bounded for 0 < u < 1 using u(1 − u)/(1 + u)² ≤ 1/8. The first theorem is the identity behind this bound. The second relates the energy of relative motion to E.
-/

open Real

namespace TwoAlgebraicStepsInLocatingThe

/-- For u > 0, the difference (1 + u)² − 8u(1 − u) equals the square (3u − 1)². -/
theorem curvature_bound_difference_is_square (u : ℝ) (hu : 0 < u) :
    (1 + u) ^ 2 - 8 * u * (1 - u) = (3 * u - 1) ^ 2 := by
  ring

/-- For positive masses and speed, the kinetic energy of relative motion, half the reduced mass m1·m2/(m1 + m2) times v², equals the ion's laboratory energy ½·m1·v² times m2/(m1 + m2). -/
theorem relative_energy_eq_lab_energy_mul_mass_fraction (m1 m2 v : ℝ) (hm1 : 0 < m1) (hm2 : 0 < m2) (hv : 0 < v) :
    1 / 2 * (m1 * m2 / (m1 + m2)) * v ^ 2 = 1 / 2 * m1 * v ^ 2 * m2 / (m1 + m2) := by
  ring

end TwoAlgebraicStepsInLocatingThe
